import Mathlib

/-!
# Free energy of diblock copolymer lamellae: two springs and one interface

A strongly segregated, incompressible diblock copolymer melt forms lamellae of period w. Each chain has M segments of length b, a fraction q of them in block A. Its joint lies at an interface and its ends at the adjacent lamellar mid-planes, so the blocks extend over qw/2 and (1 − q)w/2. A Gaussian block of m segments with extension h has spring energy 3h²/(2mb²), in units of kT.

At constant tension, the interface adds an energy per chain proportional to 1/w. With terms independent of w dropped, the free energy per chain is F = (F₀/3)(z² + 2/z). Here F₀ is the bulk minimum, reached at period L₀, and z = w/L₀. A guide pattern of pitch P holding n equal periods imposes z = P/(nL₀).
-/

open Real

namespace FreeEnergyOfDiblockCopolymerLamellae

/-- The spring energies of the A and B blocks add up to 3w²/(8Mb²) in units of kT, which does not depend on the block fraction q. -/
theorem total_spring_energy_independent_of_block_fraction (M b w q : ℝ) (hM : 0 < M) (hb : 0 < b) (hw : 0 < w) (hq : 0 < q)
    (hne : 2 * (1 - q) * M * b ^ 2 ≠ 0) :
    3 * (q * w / 2) ^ 2 / (2 * q * M * b ^ 2) + 3 * ((1 - q) * w / 2) ^ 2 / (2 * (1 - q) * M * b ^ 2) = 3 * w ^ 2 / (8 * M * b ^ 2) := by
  field_simp
  ring

/-- For any positive ratio z of the period to its bulk value, the excess free energy per chain in units of F₀/3, z² + 2/z − 3, equals (z − 1)²(z + 2)/z. -/
theorem excess_free_energy_factorization (z : ℝ) (hz : 0 < z) :
    z ^ 2 + 2 / z - 3 = (z - 1) ^ 2 * (z + 2) / z := by
  field_simp
  ring

end FreeEnergyOfDiblockCopolymerLamellae
